import Mathlib

/-!
# Particles settling and diffusing onto a collecting wafer: half-space and closed cell

Dilute, non-interacting particles in a still liquid diffuse with constant coefficient Ds and settle with constant speed vs onto a wafer that keeps them all. Their concentration n, initially a uniform c, carries the downward flux Ds·∂n/∂z + vs·n, where z is height above the wafer and t is time.

In a half-space, n = c[1 − ½erfc(As) − ½exp(−vs·z/Ds)·erfc(Bs)], with As = (z + vs·t)/(2√(Ds·t)) and Bs = (z − vs·t)/(2√(Ds·t)).

In a cell closed by an impermeable lid at height H, the scaled height is xi = z/H, the scaled time is th = Ds·t/H², and p = vs·H/(2·Ds) is half the Péclet number. The downward flux becomes (Ds/H)(∂n/∂xi + 2p·n) and must be zero at the lid, xi = 1. Modes vanishing at the wafer have the form exp(−p·xi − (x² + p²)·th)·sin(x·xi), where x is a dimensionless wavenumber.
-/

open Real

namespace ParticlesSettlingAndDiffusingOntoA

/-- For positive z, t, Ds and vs, the arguments of the two complementary error functions in the half-space concentration satisfy As² − Bs² = vs·z/Ds, the height divided by the length Ds/vs. -/
theorem half_space_erfc_arguments_difference_of_squares (z t Ds vs As Bs : ℝ) (hz : 0 < z) (ht : 0 < t) (hDs : 0 < Ds) (hvs : 0 < vs)
    (eAs : As = (z + vs * t) / (2 * √(Ds * t))) (eBs : Bs = (z - vs * t) / (2 * √(Ds * t))) :
    As ^ 2 - Bs ^ 2 = vs * z / Ds := by
  subst eBs eAs
  field_simp
  rw [Real.sq_sqrt (by positivity)]
  ring

/-- For positive x, p and th, the mode f(xi) = exp(−p·xi − (x² + p²)·th)·sin(x·xi) has a scaled downward flux ∂f/∂xi + 2p·f at the lid, xi = 1, equal to exp(−p − (x² + p²)·th)·(x·cos x + p·sin x). -/
theorem scaled_downward_flux_of_mode_at_lid (x p th : ℝ) (hx : 0 < x) (hp : 0 < p) (hth : 0 < th) :
    deriv (fun xi ↦ exp ((-p) * xi - (x ^ 2 + p ^ 2) * th) * sin (x * xi)) 1 + 2 * p * (exp ((-p) * 1 - (x ^ 2 + p ^ 2) * th) * sin (x * 1)) = exp ((-p) - (x ^ 2 + p ^ 2) * th) * (x * cos x + p * sin x) := by
  have hder : HasDerivAt (fun xi ↦ exp ((-p) * xi - (x ^ 2 + p ^ 2) * th) * sin (x * xi)) _ 1 :=
    (((hasDerivAt_id' _).const_mul (-p)).sub_const ((x ^ 2 + p ^ 2) * th)).exp.fun_mul ((hasDerivAt_id' _).const_mul x).sin
  rw [hder.deriv]
  ring

end ParticlesSettlingAndDiffusingOntoA
